import Mathlib

/-!
# Etch selectivity and fitted induction time for oxides in hydrogen fluoride pulses

A model TEOS oxide (film 1) and a model thermal oxide (film 2) are etched by N pulses of hydrogen fluoride vapour, each of duration z. In every pulse a film loses nothing until its induction time, t1 or t2, then etches steadily; k1 and k2 are N times the etch rates. For z beyond both induction times, the total thickness losses are k1(z − t1) and k2(z − t2). Their ratio is the selectivity.

The thermal oxide's total losses q0, q1, q2, q3 (nm) at pulse durations 16, 20, 24, 28 s are fitted by a least-squares line. These durations deviate from their mean, 22 s, by −6, −2, 2, 6 s, whose squares sum to 80 s². The fitted slope is kk = (−6q0 − 2q1 + 2q2 + 6q3)/80, and the line's zero crossing, tt = 22 − (q0 + q1 + q2 + q3)/(4kk), is the fitted induction time.
-/

open Real

namespace EtchSelectivityAndFittedInductionTime

/-- For z ≠ t2, the derivative of the selectivity k1(z − t1)/(k2(z − t2)) with respect to the pulse duration z is −k1(t2 − t1)/(k2(z − t2)²). -/
theorem selectivity_derivative_wrt_pulse_duration (z k1 k2 t1 t2 : ℝ) (hz : 0 < z) (hk1 : 0 < k1) (hk2 : 0 < k2) (ht1 : 0 < t1)
    (ht2 : 0 < t2) (hne : k2 * (z - t2) ≠ 0) (hne1 : k2 * (z - t2) ^ 2 ≠ 0) :
    deriv (fun z ↦ k1 * (z - t1) / (k2 * (z - t2))) z = (-k1) * (t2 - t1) / (k2 * (z - t2) ^ 2) := by
  have hder : HasDerivAt (fun z ↦ k1 * (z - t1) / (k2 * (z - t2))) _ z :=
    (((hasDerivAt_id' _).sub_const t1).const_mul k1).fun_div (((hasDerivAt_id' _).sub_const t2).const_mul k2) hne
  rw [hder.deriv]
  field_simp
  ring

/-- For a nonzero fitted slope kk, the derivative of the thermal oxide's fitted induction time with respect to the loss q0 for 16 s pulses, with the other three losses held fixed, is (−1/4 − 6(22 − tt)/80)/kk. -/
theorem fitted_induction_time_derivative_wrt_loss_at_16_s (q0 q1 q2 q3 kk tt : ℝ) (hq0 : 0 < q0) (hq1 : 0 < q1) (hq2 : 0 < q2) (hq3 : 0 < q3)
    (hne : 4 * kk ≠ 0) (hne1 : 4 * (((-6) * q0 - 2 * q1 + 2 * q2 + 6 * q3) / 80) ≠ 0)
    (hne2 : kk ≠ 0) (ekk : kk = ((-6) * q0 - 2 * q1 + 2 * q2 + 6 * q3) / 80)
    (ett : tt = 22 - (q0 + q1 + q2 + q3) / (4 * kk)) :
    deriv (fun q0 ↦ 22 - (q0 + q1 + q2 + q3) / (4 * (((-6) * q0 - 2 * q1 + 2 * q2 + 6 * q3) / 80))) q0 = ((-1) / 4 - 6 * (22 - tt) / 80) / kk := by
  subst ett ekk
  have hder : HasDerivAt (fun q0 ↦ 22 - (q0 + q1 + q2 + q3) / (4 * (((-6) * q0 - 2 * q1 + 2 * q2 + 6 * q3) / 80))) _ q0 :=
    (((((hasDerivAt_id' _).add_const q1).add_const q2).add_const q3).fun_div (((((((hasDerivAt_id' _).const_mul (-6)).sub_const (2 * q1)).add_const (2 * q2)).add_const (6 * q3)).div_const 80).const_mul 4) hne1).const_sub 22
  rw [hder.deriv]
  grind

end EtchSelectivityAndFittedInductionTime
